import Mathlib

/-!
# Steady-state TiN growth rate: sensitivity to the rate constants

TiN grows on a uniform, isothermal surface by an assumed mechanism: (1) TiCl₄ adsorbs reversibly on a free site, (2) NH₃ adds reversibly, (3) the complex converts irreversibly to TiN and restores the site. The gas densities at the surface, c_A (TiCl₄) and c_B (NH₃), are fixed. In terms of the forward constants k₁, k₂, k₃ and reverse constants k₋₁, k₋₂, the symbols are a = k₁c_A, b = k₂c_B, w = k₃, p = k₋₁ and q = k₋₂, all positive. The steady-state growth rate per site is taken as given: Rs = abw/Ds, with Ds = pq + pw + bw + aq + aw + ab. Y1s, Y2s, Y3s, Z1s and Z2s are the derivatives of ln Rs with respect to ln a, ln b, ln w, ln p and ln q respectively, each with the other four quantities held. lam is a positive scale factor.
-/

open Real

namespace SteadyStateTinGrowthRateSensitivity

/-- When the TiCl₄ adsorption coefficient a varies alone, with the desorption constant p held, the logarithmic derivative of the growth rate is (pq + pw + bw)/Ds. -/
theorem log_sensitivity_to_forward_adsorption_alone (a b p q w Ds Rs Y1s : ℝ) (ha : 0 < a) (hb : 0 < b) (hp : 0 < p) (hq : 0 < q)
    (hw : 0 < w) (eDs : Ds = p * q + p * w + b * w + a * q + a * w + a * b)
    (eRs : Rs = a * b * w / Ds)
    (eY1s : Y1s = a * deriv (fun a ↦ a * b * w / (p * q + p * w + b * w + a * q + a * w + a * b)) a / Rs) :
    Y1s = (p * q + p * w + b * w) / Ds := by
  subst eY1s eRs eDs
  have hder : HasDerivAt (fun a ↦ a * b * w / (p * q + p * w + b * w + a * q + a * w + a * b)) _ a :=
    (((hasDerivAt_id' _).mul_const b).mul_const w).fun_div (((((hasDerivAt_id' _).mul_const q).const_add (p * q + p * w + b * w)).fun_add ((hasDerivAt_id' _).mul_const w)).fun_add ((hasDerivAt_id' _).mul_const b)) (by positivity)
  rw [hder.deriv]
  field_simp
  ring

/-- When the NH₃ addition coefficient b varies alone, with the reverse constant q held, the logarithmic derivative of the growth rate is (p + a)(q + w)/Ds. -/
theorem log_sensitivity_to_forward_ammonia_addition_alone (a b p q w Ds Rs Y2s : ℝ) (ha : 0 < a) (hb : 0 < b) (hp : 0 < p) (hq : 0 < q)
    (hw : 0 < w) (eDs : Ds = p * q + p * w + b * w + a * q + a * w + a * b)
    (eRs : Rs = a * b * w / Ds)
    (eY2s : Y2s = b * deriv (fun b ↦ a * b * w / (p * q + p * w + b * w + a * q + a * w + a * b)) b / Rs) :
    Y2s = (p + a) * (q + w) / Ds := by
  subst eY2s eRs eDs
  have hder : HasDerivAt (fun b ↦ a * b * w / (p * q + p * w + b * w + a * q + a * w + a * b)) _ b :=
    (((hasDerivAt_id' _).const_mul a).mul_const w).fun_div ((((((hasDerivAt_id' _).mul_const w).const_add (p * q + p * w)).add_const (a * q)).add_const (a * w)).fun_add ((hasDerivAt_id' _).const_mul a)) (by positivity)
  rw [hder.deriv]
  field_simp
  ring

/-- The logarithmic derivative of the growth rate with respect to the rate constant w of the irreversible conversion to TiN is (pq + aq + ab)/Ds. -/
theorem log_sensitivity_to_conversion_constant (a b p q w Ds Rs Y3s : ℝ) (ha : 0 < a) (hb : 0 < b) (hp : 0 < p) (hq : 0 < q)
    (hw : 0 < w) (eDs : Ds = p * q + p * w + b * w + a * q + a * w + a * b)
    (eRs : Rs = a * b * w / Ds)
    (eY3s : Y3s = w * deriv (fun w ↦ a * b * w / (p * q + p * w + b * w + a * q + a * w + a * b)) w / Rs) :
    Y3s = (p * q + a * q + a * b) / Ds := by
  subst eY3s eRs eDs
  have hder : HasDerivAt (fun w ↦ a * b * w / (p * q + p * w + b * w + a * q + a * w + a * b)) _ w :=
    ((hasDerivAt_id' _).const_mul (a * b)).fun_div (((((((hasDerivAt_id' _).const_mul p).const_add (p * q)).fun_add ((hasDerivAt_id' _).const_mul b)).add_const (a * q)).fun_add ((hasDerivAt_id' _).const_mul a)).add_const (a * b)) (by positivity)
  rw [hder.deriv]
  field_simp
  ring

/-- Multiplying a, b, p, q and w by the same positive factor lam multiplies the growth rate by lam. -/
theorem growth_rate_scales_with_common_factor (a b p q w lam Ds Rs : ℝ) (ha : 0 < a) (hb : 0 < b) (hp : 0 < p) (hq : 0 < q)
    (hw : 0 < w) (hlam : 0 < lam) (eDs : Ds = p * q + p * w + b * w + a * q + a * w + a * b)
    (eRs : Rs = a * b * w / Ds) :
    lam * a * (lam * b) * (lam * w) / (lam * p * (lam * q) + lam * p * (lam * w) + lam * b * (lam * w) + lam * a * (lam * q) + lam * a * (lam * w) + lam * a * (lam * b)) = lam * Rs := by
  subst eRs eDs
  field_simp

/-- The logarithmic derivative of the growth rate with respect to the TiCl₄ desorption constant p alone is −p(q + w)/Ds. -/
theorem log_sensitivity_to_desorption_constant (a b p q w Ds Rs Z1s : ℝ) (ha : 0 < a) (hb : 0 < b) (hp : 0 < p) (hq : 0 < q)
    (hw : 0 < w) (eDs : Ds = p * q + p * w + b * w + a * q + a * w + a * b)
    (eRs : Rs = a * b * w / Ds)
    (eZ1s : Z1s = p * deriv (fun p ↦ a * b * w / (p * q + p * w + b * w + a * q + a * w + a * b)) p / Rs) :
    Z1s = (-p) * (q + w) / Ds := by
  subst eZ1s eRs eDs
  have hder : HasDerivAt (fun p ↦ a * b * w / (p * q + p * w + b * w + a * q + a * w + a * b)) _ p :=
    (hasDerivAt_const _ (a * b * w)).fun_div (((((((hasDerivAt_id' _).mul_const q).fun_add ((hasDerivAt_id' _).mul_const w)).add_const (b * w)).add_const (a * q)).add_const (a * w)).add_const (a * b)) (by positivity)
  rw [hder.deriv]
  field_simp
  ring

/-- The logarithmic derivative of the growth rate with respect to the reverse constant q of NH₃ addition alone is −q(p + a)/Ds. -/
theorem log_sensitivity_to_ammonia_release_constant (a b p q w Ds Rs Z2s : ℝ) (ha : 0 < a) (hb : 0 < b) (hp : 0 < p) (hq : 0 < q)
    (hw : 0 < w) (eDs : Ds = p * q + p * w + b * w + a * q + a * w + a * b)
    (eRs : Rs = a * b * w / Ds)
    (eZ2s : Z2s = q * deriv (fun q ↦ a * b * w / (p * q + p * w + b * w + a * q + a * w + a * b)) q / Rs) :
    Z2s = (-q) * (p + a) / Ds := by
  subst eZ2s eRs eDs
  have hder : HasDerivAt (fun q ↦ a * b * w / (p * q + p * w + b * w + a * q + a * w + a * b)) _ q :=
    (hasDerivAt_const _ (a * b * w)).fun_div (((((((hasDerivAt_id' _).const_mul p).add_const (p * w)).add_const (b * w)).fun_add ((hasDerivAt_id' _).const_mul a)).add_const (a * w)).add_const (a * b)) (by positivity)
  rw [hder.deriv]
  field_simp
  ring

/-- The logarithmic derivatives of the growth rate with respect to the two reverse constants p and q add up to −(2pq + pw + aq)/Ds. -/
theorem sum_of_log_sensitivities_to_reverse_constants (a b p q w Ds Rs Z1s Z2s : ℝ) (ha : 0 < a) (hb : 0 < b) (hp : 0 < p) (hq : 0 < q)
    (hw : 0 < w) (eDs : Ds = p * q + p * w + b * w + a * q + a * w + a * b)
    (eRs : Rs = a * b * w / Ds)
    (eZ1s : Z1s = p * deriv (fun p ↦ a * b * w / (p * q + p * w + b * w + a * q + a * w + a * b)) p / Rs)
    (eZ2s : Z2s = q * deriv (fun q ↦ a * b * w / (p * q + p * w + b * w + a * q + a * w + a * b)) q / Rs) :
    Z1s + Z2s = (-(2 * p * q + p * w + a * q)) / Ds := by
  subst eZ2s eZ1s eRs eDs
  have hder1 : HasDerivAt (fun p ↦ a * b * w / (p * q + p * w + b * w + a * q + a * w + a * b)) _ p :=
    (hasDerivAt_const _ (a * b * w)).fun_div (((((((hasDerivAt_id' _).mul_const q).fun_add ((hasDerivAt_id' _).mul_const w)).add_const (b * w)).add_const (a * q)).add_const (a * w)).add_const (a * b)) (by positivity)
  have hder2 : HasDerivAt (fun q ↦ a * b * w / (p * q + p * w + b * w + a * q + a * w + a * b)) _ q :=
    (hasDerivAt_const _ (a * b * w)).fun_div (((((((hasDerivAt_id' _).const_mul p).add_const (p * w)).add_const (b * w)).fun_add ((hasDerivAt_id' _).const_mul a)).add_const (a * w)).add_const (a * b)) (by positivity)
  rw [hder1.deriv, hder2.deriv]
  field_simp
  ring

/-- The time 1/Rs that a site needs for one TiN unit is the sum of the three times 1/a, (1 + p/a)/b and (1 + q/b + pq/(ab))/w. -/
theorem inverse_growth_rate_is_sum_of_three_times (a b p q w Ds Rs : ℝ) (ha : 0 < a) (hb : 0 < b) (hp : 0 < p) (hq : 0 < q) (hw : 0 < w)
    (eDs : Ds = p * q + p * w + b * w + a * q + a * w + a * b) (eRs : Rs = a * b * w / Ds) :
    1 / Rs = 1 / a + (1 + p / a) / b + (1 + q / b + p * q / (a * b)) / w := by
  subst eRs eDs
  field_simp
  ring

/-- The logarithmic derivative of the growth rate with respect to the conversion constant w equals the share of the time (1 + q/b + pq/(ab))/w in the total time 1/Rs. -/
theorem conversion_sensitivity_is_its_share_of_time (a b p q w Ds Rs Y3s : ℝ) (ha : 0 < a) (hb : 0 < b) (hp : 0 < p) (hq : 0 < q)
    (hw : 0 < w) (eDs : Ds = p * q + p * w + b * w + a * q + a * w + a * b)
    (eRs : Rs = a * b * w / Ds)
    (eY3s : Y3s = w * deriv (fun w ↦ a * b * w / (p * q + p * w + b * w + a * q + a * w + a * b)) w / Rs) :
    Y3s = Rs * (1 + q / b + p * q / (a * b)) / w := by
  subst eY3s eRs eDs
  have hder : HasDerivAt (fun w ↦ a * b * w / (p * q + p * w + b * w + a * q + a * w + a * b)) _ w :=
    ((hasDerivAt_id' _).const_mul (a * b)).fun_div (((((((hasDerivAt_id' _).const_mul p).const_add (p * q)).fun_add ((hasDerivAt_id' _).const_mul b)).add_const (a * q)).fun_add ((hasDerivAt_id' _).const_mul a)).add_const (a * b)) (by positivity)
  rw [hder.deriv]
  field_simp
  ring

end SteadyStateTinGrowthRateSensitivity
